import Mathlib

/-!
# Electrical free energy of a dielectric ellipsoid in a host medium

A linear dielectric ellipsoid of volume V sits in an unbounded, linear, insulating host. The applied field E₀ is uniform and points along one axis of the ellipsoid. The inner field is then E = E₀/(1 + n(k − 1)), and the free energy due to the body is F = −½·eb·V·E₀²·g with g = (k − 1)/(1 + n(k − 1)). Here k is the permittivity of the body divided by that of the host, n is the depolarisation factor along the field (1/3 for a sphere, 0 in the needle limit, 1 in the disc limit), and eb is the absolute permittivity of the host. Where a point charge q supplies the field, a is the radius of the sphere and d the distance from the charge to its centre, with a much smaller than d.
-/

open Real

namespace ElectricalFreeEnergyOfADielectric

/-- Inside a sphere, the displacement exceeds its applied value by a fraction that is twice the fraction by which the inner field falls short of the applied field. -/
theorem sphere_displacement_excess_eq_twice_field_deficit (k : ℝ) (hk : 0 < k) (hne : 1 + (k - 1) / 3 ≠ 0) :
    k / (1 + (k - 1) / 3) = 1 + 2 * (1 - 1 / (1 + (k - 1) / 3)) := by
  grind

/-- Half the point charge times the potential of the sphere's induced dipole at the charge equals the free energy −½·eb·V·E₀²·g of the sphere. Here E₀ is the field of the charge at the sphere's centre. -/
theorem point_charge_dipole_energy_eq_sphere_free_energy (k q d a eb : ℝ) (hk : 0 < k) (hq : 0 < q) (hd : 0 < d) (ha : 0 < a) (heb : 0 < eb)
    (hne : 1 + 1 / 3 * (k - 1) ≠ 0) :
    q / 2 * ((-(k - 1)) / (k + 2) * a ^ 3 * q / (4 * π * eb * d ^ 2)) / d ^ 2 = (-eb) / 2 * (4 * π * a ^ 3 / 3) * (q / (4 * π * eb * d ^ 2)) ^ 2 * ((k - 1) / (1 + 1 / 3 * (k - 1))) := by
  grind

/-- At equal permittivities of body and host, the derivative of g with respect to the permittivity ratio k is 1, whatever the depolarisation factor. -/
theorem deriv_g_at_equal_permittivities (n : ℝ) (hn : 0 < n) (hne : 1 + n * (1 - 1) ≠ 0) :
    deriv (fun k ↦ (k - 1) / (1 + n * (k - 1))) 1 = 1 := by
  have hder : HasDerivAt (fun k ↦ (k - 1) / (1 + n * (k - 1))) _ 1 :=
    ((hasDerivAt_id' _).sub_const 1).fun_div ((((hasDerivAt_id' _).sub_const 1).const_mul n).const_add 1) (by positivity)
  rw [hder.deriv]
  ring

/-- At permittivity ratio k = 0, g equals −1/(1 − n). -/
theorem g_at_zero_permittivity_ratio (n : ℝ) (hn : 0 < n) (hne : 1 + n * (0 - 1) ≠ 0) (hne1 : 1 - n ≠ 0) :
    (0 - 1) / (1 + n * (0 - 1)) = (-1) / (1 - n) := by
  ring

/-- The derivative of g with respect to the permittivity ratio k, taken at k = 0, is 1/(1 − n)². -/
theorem deriv_g_at_zero_permittivity_ratio (n : ℝ) (hn : 0 < n) (hne : 1 + n * (0 - 1) ≠ 0) (hne1 : (1 - n) ^ 2 ≠ 0) :
    deriv (fun k ↦ (k - 1) / (1 + n * (k - 1))) 0 = 1 / (1 - n) ^ 2 := by
  have hder : HasDerivAt (fun k ↦ (k - 1) / (1 + n * (k - 1))) _ 0 :=
    ((hasDerivAt_id' _).sub_const 1).fun_div ((((hasDerivAt_id' _).sub_const 1).const_mul n).const_add 1) (by positivity)
  rw [hder.deriv]
  ring

/-- For a thin disc across the field, with n = 1, g equals (k − 1)/k. -/
theorem g_in_disc_limit (k : ℝ) (hk : 0 < k) (hne : 1 + 1 * (k - 1) ≠ 0) :
    (k - 1) / (1 + 1 * (k - 1)) = (k - 1) / k := by
  ring

/-- The derivative of g with respect to the depolarisation factor n, taken at the disc value n = 1, is −(k − 1)²/k². -/
theorem deriv_g_in_disc_limit (k : ℝ) (hk : 0 < k) (hne : 1 + 1 * (k - 1) ≠ 0) :
    deriv (fun n ↦ (k - 1) / (1 + n * (k - 1))) 1 = (-(k - 1) ^ 2) / k ^ 2 := by
  have hder : HasDerivAt (fun n ↦ (k - 1) / (1 + n * (k - 1))) _ 1 :=
    (hasDerivAt_const _ (k - 1)).fun_div (((hasDerivAt_id' _).mul_const (k - 1)).const_add 1) (by positivity)
  rw [hder.deriv]
  ring

/-- At the depolarisation factor n = 1/(k − 1), g is half of its needle value k − 1. -/
theorem g_at_needle_crossover_eq_half_needle_value (k : ℝ) (hk : 0 < k) (hne : 1 + 1 / (k - 1) * (k - 1) ≠ 0) (hne1 : k - 1 ≠ 0) :
    (k - 1) / (1 + 1 / (k - 1) * (k - 1)) = (k - 1) / 2 := by
  field_simp
  ring

/-- At the depolarisation factor n = 1/(1 + k), the two parts 1 − n and nk of the denominator of g are equal. -/
theorem denominator_terms_equal_at_low_permittivity_crossover (k : ℝ) (hk : 0 < k) :
    1 - 1 / (1 + k) = k / (1 + k) := by
  field_simp
  ring

/-- The derivative of the reduced free energy F/(eb·V·E₀²) = −g/2 with respect to the depolarisation factor n is (k − 1)²/(2(1 + n(k − 1))²). -/
theorem deriv_reduced_free_energy_wrt_depolarisation_factor (k n : ℝ) (hk : 0 < k) (hn : 0 < n) (hne : 1 + n * (k - 1) ≠ 0)
    (hne1 : 2 * (1 + n * (k - 1)) ^ 2 ≠ 0) :
    deriv (fun n ↦ (-((k - 1) / (1 + n * (k - 1)))) / 2) n = (k - 1) ^ 2 / (2 * (1 + n * (k - 1)) ^ 2) := by
  have hder : HasDerivAt (fun n ↦ (-((k - 1) / (1 + n * (k - 1)))) / 2) _ n :=
    ((hasDerivAt_const _ (k - 1)).fun_div (((hasDerivAt_id' _).mul_const (k - 1)).const_add 1) hne).fun_neg.div_const 2
  rw [hder.deriv]
  field_simp
  ring

end ElectricalFreeEnergyOfADielectric
